import Mathlib

/-!
# Coarsening of cap-shaped islands by surface diffusion: two calculus steps

Immobile spherical-cap islands of fixed total volume exchange atoms by quasi-steady diffusion over a substrate. Around one island of contact radius aa, the adatom density at distance r from its centre is c(r) = cR + (cb − cR)·ln(r/aa)/Lz. Here cR is the density at the rim, cb the common density reached at a distance L, and Lz = ln(L/aa) in the first theorem. The diffusivity times 2πr·dc/dr is the number of atoms flowing inward per unit time.

All islands are taken to share one logarithm Λ in place of ln(L/aa). In self-similar coarsening, L grows as the 3/2 power of the mean radius of curvature, so Λ = Lz + (ln y)/2. In the second theorem, y is this mean radius divided by its initial value, and Lz is the initial value of Λ. The coarsening rate equation makes 4y³Λ·dy/dt constant in time t.
-/

open Real

namespace CoarseningOfCapShapedIslandsBy

/-- For positive r, aa, cR, cb and Lz, the circumference 2πr times the radial derivative of the logarithmic adatom density profile equals 2π(cb − cR)/Lz, independent of r. -/
theorem circumference_times_density_gradient_independent_of_radius (r aa cR cb Lz : ℝ) (hr : 0 < r) (haa : 0 < aa) (hcR : 0 < cR) (hcb : 0 < cb)
    (hLz : 0 < Lz) :
    2 * π * r * deriv (fun r ↦ cR + (cb - cR) * log (r / aa) / Lz) r = 2 * π * (cb - cR) / Lz := by
  have hder : HasDerivAt (fun r ↦ cR + (cb - cR) * log (r / aa) / Lz) _ r :=
    (((((hasDerivAt_id' _).div_const aa).log (by positivity)).const_mul (cb - cR)).div_const Lz).const_add cR
  rw [hder.deriv]
  field_simp

/-- For positive radius ratio y and positive initial logarithm Lz, the derivative of y⁴(Λ − 1/8) with respect to y is 4y³Λ, where Λ = Lz + (ln y)/2. -/
theorem antiderivative_for_coarsening_with_varying_logarithm (y Lz : ℝ) (hy : 0 < y) (hLz : 0 < Lz) :
    deriv (fun y ↦ y ^ 4 * (Lz + log y / 2 - 1 / 8)) y = 4 * y ^ 3 * (Lz + log y / 2) := by
  have hder : HasDerivAt (fun y ↦ y ^ 4 * (Lz + log y / 2 - 1 / 8)) _ y :=
    ((hasDerivAt_id' _).fun_pow 4).fun_mul (((((hasDerivAt_id' _).log (by positivity)).div_const 2).const_add Lz).sub_const (1 / 8))
  rw [hder.deriv]
  field_simp
  ring

end CoarseningOfCapShapedIslandsBy
